import Mathlib

/-!
# Light-induced pair potential of two polarizable particles: near- and far-zone forms

Two point dipoles with real, isotropic polarizability volumes v_A, v_B lie a distance R apart in off-resonant light of wavenumber k and intensity I; x = kR. The pair energy is taken to order I·v_A·v_B. In one linearly polarized beam it is 4πI·v_A·v_B·fb/(cR³); p is the squared cosine between polarization and pair axis, q the cosine between beam direction and pair axis. In isotropic unpolarized light it is −2πI·v_A·v_B·Fx/(ck³R⁶). The expressions for fb and Fx are taken as given.

In blackbody radiation at temperature T, identical atoms of frequency-independent polarizability volume v have thermal pair energy −k_BT·v²G/R⁶, with y = 2πR·k_BT/(ħc). Here G results from applying a linear differential operator to coth y − 1/y = y/3 − y³/45 + 2y⁵/945 − y⁷/4725 + …; the operator annihilates y and y³ and multiplies y⁵ by 11/2 and y⁷ by 69/2.
-/

open Real

namespace LightInducedPairPotentialOfTwo

/-- At x = 0 and for p > 0, the dimensionless single-beam pair energy equals 1 − 3p, the angular factor of the static dipole interaction, for any q. -/
theorem single_beam_factor_at_zero_is_static_dipole_factor (p q : ℝ) (hp : 0 < p) :
    ((1 - 3 * p) * (cos 0 + 0 * sin 0) - (1 - p) * 0 ^ 2 * cos 0) * cos (q * 0) = 1 - 3 * p := by
  norm_num

/-- For x > 0 and p > 0, the single-beam factor fb divided by x² is exactly −[(1 − p) cos x − (1 − 3p)(sin x)/x − (1 − 3p)(cos x)/x²] cos qx. -/
theorem single_beam_factor_over_x_sq_in_inverse_powers (x p q fb : ℝ) (hx : 0 < x) (hp : 0 < p)
    (efb : fb = ((1 - 3 * p) * (cos x + x * sin x) - (1 - p) * x ^ 2 * cos x) * cos (q * x)) :
    fb / x ^ 2 = (-((1 - p) * cos x - (1 - 3 * p) * sin x / x - (1 - 3 * p) * cos x / x ^ 2)) * cos (q * x) := by
  subst efb
  field_simp
  ring

/-- For x > 0, the isotropic-light factor Fx divided by x⁴ equals the far-zone terms sin 2x + (2/x) cos 2x plus the remainder (3/x⁴ − 5/x²) sin 2x − (6/x³) cos 2x. -/
theorem isotropic_factor_over_x_fourth_in_inverse_powers (x Fx : ℝ) (hx : 0 < x)
    (eFx : Fx = (3 - 5 * x ^ 2 + x ^ 4) * sin (2 * x) - (6 * x - 2 * x ^ 3) * cos (2 * x)) :
    Fx / x ^ 4 = sin (2 * x) + 2 * cos (2 * x) / x + (3 / x ^ 4 - 5 / x ^ 2) * sin (2 * x) - 6 * cos (2 * x) / x ^ 3 := by
  subst eFx
  field_simp
  ring

/-- The first two short-distance terms of the blackbody function G, (11/2)·2y⁵/945 and −(69/2)·y⁷/4725, sum to (11y⁵/945)(1 − 69y²/110). -/
theorem blackbody_short_distance_terms_factored (y : ℝ) (hy : 0 < y) :
    11 / 2 * 2 * y ^ 5 / 945 - 69 / 2 * y ^ 7 / 4725 = 11 * y ^ 5 / 945 * (1 - 69 * y ^ 2 / 110) := by
  ring

end LightInducedPairPotentialOfTwo
